import Mathlib

/-!
# Resistivity and Hall coefficient of an electron–hole model metal: open orbits and compensation

A model metal has a sphere of electrons (density nₑ) and a straight cylinder of holes (density nₕ), with parabolic bands, masses mₑ, mₕ and relaxation times τₑ, τₕ. Current flows at angle α to the cylinder axis. A magnetic field perpendicular to the current is rotated about it through θ; at θ = 0 the hole orbits are open. The semiclassical formulas for resistivity ρ and Hall coefficient R_H are taken as given: each left side is nₑeρ or nₑeR_H with sin²θ = 0 or nₕ/nₑ = 1 inserted, e being the elementary charge.

Symbols: b is the field magnitude; pe = mₑ/(eτₑ) and ph = mₕ/(eτₕ) are the inverse mobilities; nn = nₕ/nₑ; ca2 = cos²α; st2 = sin²θ; g2 = sin²α·sin²θ; qs = ph + nn·pe; fopen is nₑeρ at θ = 0.
-/

open Real

namespace ResistivityAndHallCoefficientOfAn

/-- At the open-orbit direction θ = 0, the resistivity formula reduces to nₑeρ = pe + nn·(b²cos²α − pe²sin²α)/qs. Its field-dependent part is proportional to b²cos²α. -/
theorem resistivity_at_open_orbit_direction (b pe ph nn ca2 qs fopen : ℝ) (hb : 0 < b) (hpe : 0 < pe) (hph : 0 < ph) (hnn : 0 < nn)
    (hca2 : 0 < ca2) (hne : (ph + nn * pe) ^ 2 + (1 - nn) ^ 2 * b ^ 2 * ((1 - ca2) * 0) ≠ 0)
    (eqs : qs = ph + nn * pe)
    (efopen : fopen = pe + nn * (b ^ 2 * ca2 - pe ^ 2 * (1 - ca2)) / qs) :
    pe + nn * ((ph + nn * pe) * (b ^ 2 * ca2 - pe ^ 2 * (1 - ca2)) + (ph + nn * pe + 2 * (1 - nn) * pe) * b ^ 2 * ((1 - ca2) * 0)) / ((ph + nn * pe) ^ 2 + (1 - nn) ^ 2 * b ^ 2 * ((1 - ca2) * 0)) = fopen := by
  subst efopen eqs
  field_simp
  ring

/-- For a compensated metal (nₕ = nₑ) with sin²θ > 0, the resistivity formula reduces to nₑeρ = pe + (b²(cos²α + g2) − pe²sin²α)/(ph + pe), a constant plus a term in the square of the field. -/
theorem compensated_resistivity_quadratic_in_field (b pe ph ca2 st2 g2 : ℝ) (hb : 0 < b) (hpe : 0 < pe) (hph : 0 < ph) (hca2 : 0 < ca2)
    (hst2 : 0 < st2) (hne : (ph + 1 * pe) ^ 2 + (1 - 1) ^ 2 * b ^ 2 * ((1 - ca2) * st2) ≠ 0)
    (eg2 : g2 = (1 - ca2) * st2) :
    pe + 1 * ((ph + 1 * pe) * (b ^ 2 * ca2 - pe ^ 2 * (1 - ca2)) + (ph + 1 * pe + 2 * (1 - 1) * pe) * b ^ 2 * ((1 - ca2) * st2)) / ((ph + 1 * pe) ^ 2 + (1 - 1) ^ 2 * b ^ 2 * ((1 - ca2) * st2)) = pe + (b ^ 2 * (ca2 + g2) - pe ^ 2 * (1 - ca2)) / (ph + pe) := by
  subst eg2
  field_simp
  ring

/-- For a compensated metal (nₕ = nₑ) with sin²θ > 0, the Hall formula reduces to nₑeR_H = pe·(1 + g2)/(ph + pe) − 1, which does not depend on the field magnitude. -/
theorem compensated_hall_coefficient (b pe ph ca2 st2 g2 : ℝ) (hb : 0 < b) (hpe : 0 < pe) (hph : 0 < ph) (hca2 : 0 < ca2)
    (hst2 : 0 < st2) (hne : (ph + 1 * pe) ^ 2 + (1 - 1) ^ 2 * b ^ 2 * ((1 - ca2) * st2) ≠ 0)
    (eg2 : g2 = (1 - ca2) * st2) :
    (-1) + 1 * ((ph + 1 * pe) * pe * (1 + (1 - ca2) * st2) - (1 - 1) * ((1 - ca2) * st2) * (b ^ 2 - pe ^ 2)) / ((ph + 1 * pe) ^ 2 + (1 - 1) ^ 2 * b ^ 2 * ((1 - ca2) * st2)) = pe * (1 + g2) / (ph + pe) - 1 := by
  subst eg2
  field_simp
  ring

/-- At the open-orbit direction θ = 0, the Hall formula reduces to nₑeR_H = −ph/qs, which depends neither on the field magnitude nor on α. -/
theorem hall_coefficient_at_open_orbit_direction (b pe ph nn ca2 qs : ℝ) (hb : 0 < b) (hpe : 0 < pe) (hph : 0 < ph) (hnn : 0 < nn)
    (hca2 : 0 < ca2) (hne : (ph + nn * pe) ^ 2 + (1 - nn) ^ 2 * b ^ 2 * ((1 - ca2) * 0) ≠ 0)
    (eqs : qs = ph + nn * pe) :
    (-1) + nn * ((ph + nn * pe) * pe * (1 + (1 - ca2) * 0) - (1 - nn) * ((1 - ca2) * 0) * (b ^ 2 - pe ^ 2)) / ((ph + nn * pe) ^ 2 + (1 - nn) ^ 2 * b ^ 2 * ((1 - ca2) * 0)) = (-ph) / qs := by
  subst eqs
  field_simp
  ring

end ResistivityAndHallCoefficientOfAn
